import Mathlib

/-!
# Residual chip current behind a suppressor and a series ferrite

A current pulse of height j divides between two paths to ground: a suppressor (threshold voltage ut, slope resistance pt), and a ferrite (pulse resistance ps) in series with a chip clamp (threshold voltage uc, slope resistance pc). Suppressor and clamp carry no current below threshold and are linear above it; capacitance is neglected. When both conduct, Kirchhoff's laws give the chip current (ut − uc + pt·j)/(pt + ps + pc), taken here as given. The ferrite then sees a source of voltage ee = ut − uc + pt·j and internal resistance p0 = pt + pc. The safe chip current is js. In one variant, the ferrite voltage at current x is ps·x/(1 + x/j0), with current scale j0. In another, an inductance ell parallels the constant ps, and t is the time since the pulse began. All variables are positive.
-/

open Real

namespace ResidualChipCurrentBehindASuppressor

/-- At the pulse height (ut − uc)/(ps + pc), where the suppressor begins to conduct, the chip current formula gives the whole pulse current. -/
theorem chip_current_equals_pulse_at_suppressor_onset (ut uc pt pc ps : ℝ) (hut : 0 < ut) (huc : 0 < uc) (hpt : 0 < pt) (hpc : 0 < pc)
    (hps : 0 < ps) :
    (ut - uc + pt * ((ut - uc) / (ps + pc))) / (pt + ps + pc) = (ut - uc) / (ps + pc) := by
  field_simp
  ring

/-- With both paths conducting, the derivative of the chip current with respect to the pulse height is pt/(pt + ps + pc). -/
theorem chip_current_deriv_pulse_height (ut uc pt pc ps j : ℝ) (hut : 0 < ut) (huc : 0 < uc) (hpt : 0 < pt) (hpc : 0 < pc)
    (hps : 0 < ps) (hj : 0 < j) :
    deriv (fun j ↦ (ut - uc + pt * j) / (pt + ps + pc)) j = pt / (pt + ps + pc) := by
  have hder : HasDerivAt (fun j ↦ (ut - uc + pt * j) / (pt + ps + pc)) _ j :=
    (((hasDerivAt_id' _).const_mul pt).const_add (ut - uc)).div_const (pt + ps + pc)
  rw [hder.deriv]
  ring

/-- Two expressions for the least safe pulse resistance are equal: the driving voltage ut − uc + pt·j divided by js, minus pt + pc, and (ut − uc + pt·(j − js))/js − pc. -/
theorem least_pulse_resistance_forms_agree (ut uc pt pc j js : ℝ) (hut : 0 < ut) (huc : 0 < uc) (hpt : 0 < pt) (hpc : 0 < pc)
    (hj : 0 < j) (hjs : 0 < js) :
    (ut - uc + pt * j) / js - (pt + pc) = (ut - uc + pt * (j - js)) / js - pc := by
  field_simp
  ring

/-- At the pulse height js + ((ps + pc)·js − (ut − uc))/pt, the chip current formula gives exactly the safe current js. -/
theorem chip_current_equals_safe_value_at_largest_pulse (ut uc pt pc ps js : ℝ) (hut : 0 < ut) (huc : 0 < uc) (hpt : 0 < pt) (hpc : 0 < pc)
    (hps : 0 < ps) (hjs : 0 < js) :
    (ut - uc + pt * (js + ((ps + pc) * js - (ut - uc)) / pt)) / (pt + ps + pc) = js := by
  field_simp
  ring

/-- With both paths conducting, the derivative of the chip current with respect to the suppressor's slope resistance is ((ps + pc)·j − (ut − uc))/(pt + ps + pc)². -/
theorem chip_current_deriv_suppressor_resistance (ut uc pt pc ps j : ℝ) (hut : 0 < ut) (huc : 0 < uc) (hpt : 0 < pt) (hpc : 0 < pc)
    (hps : 0 < ps) (hj : 0 < j) :
    deriv (fun pt ↦ (ut - uc + pt * j) / (pt + ps + pc)) pt = ((ps + pc) * j - (ut - uc)) / (pt + ps + pc) ^ 2 := by
  have hder : HasDerivAt (fun pt ↦ (ut - uc + pt * j) / (pt + ps + pc)) _ pt :=
    (((hasDerivAt_id' _).mul_const j).const_add (ut - uc)).fun_div (((hasDerivAt_id' _).add_const ps).add_const pc) (by positivity)
  rw [hder.deriv]
  ring

/-- With both paths conducting, the derivative of the chip current with respect to the ferrite's pulse resistance is −(ut − uc + pt·j)/(pt + ps + pc)². -/
theorem chip_current_deriv_ferrite_resistance (ut uc pt pc ps j : ℝ) (hut : 0 < ut) (huc : 0 < uc) (hpt : 0 < pt) (hpc : 0 < pc)
    (hps : 0 < ps) (hj : 0 < j) :
    deriv (fun ps ↦ (ut - uc + pt * j) / (pt + ps + pc)) ps = (-(ut - uc + pt * j)) / (pt + ps + pc) ^ 2 := by
  have hder : HasDerivAt (fun ps ↦ (ut - uc + pt * j) / (pt + ps + pc)) _ ps :=
    (hasDerivAt_const _ (ut - uc + pt * j)).fun_div (((hasDerivAt_id' _).const_add pt).add_const pc) (by positivity)
  rw [hder.deriv]
  ring

/-- With both paths conducting, the derivative of the chip current with respect to the clamp's slope resistance is −(ut − uc + pt·j)/(pt + ps + pc)². -/
theorem chip_current_deriv_clamp_resistance (ut uc pt pc ps j : ℝ) (hut : 0 < ut) (huc : 0 < uc) (hpt : 0 < pt) (hpc : 0 < pc)
    (hps : 0 < ps) (hj : 0 < j) :
    deriv (fun pc ↦ (ut - uc + pt * j) / (pt + ps + pc)) pc = (-(ut - uc + pt * j)) / (pt + ps + pc) ^ 2 := by
  have hder : HasDerivAt (fun pc ↦ (ut - uc + pt * j) / (pt + ps + pc)) _ pc :=
    (hasDerivAt_const _ (ut - uc + pt * j)).fun_div ((hasDerivAt_id' _).const_add (pt + ps)) (by positivity)
  rw [hder.deriv]
  ring

/-- The ferrite voltage ps·x/(1 + x/j0) has the derivative ps/(1 + x/j0)² with respect to its current x. -/
theorem nonlinear_ferrite_voltage_deriv_current (ps j0 x : ℝ) (hps : 0 < ps) (hj0 : 0 < j0) (hx : 0 < x) :
    deriv (fun x ↦ ps * x / (1 + x / j0)) x = ps / (1 + x / j0) ^ 2 := by
  have hder : HasDerivAt (fun x ↦ ps * x / (1 + x / j0)) _ x :=
    ((hasDerivAt_id' _).const_mul ps).fun_div (((hasDerivAt_id' _).div_const j0).const_add 1) (by positivity)
  rw [hder.deriv]
  ring

/-- For the current-dependent ferrite, the voltage balance p0·x + ps·x/(1 + x/j0) − ee, multiplied by j0 + x, equals the quadratic p0·x² + ((p0 + ps)·j0 − ee)·x − ee·j0. -/
theorem nonlinear_ferrite_voltage_balance_as_quadratic (ps j0 ee p0 x : ℝ) (hps : 0 < ps) (hj0 : 0 < j0) (hee : 0 < ee) (hp0 : 0 < p0)
    (hx : 0 < x) :
    (p0 * x + ps * x / (1 + x / j0) - ee) * (j0 + x) = p0 * x ^ 2 + ((p0 + ps) * j0 - ee) * x - ee * j0 := by
  field_simp
  ring

/-- The chip current I(t) = ee/p0 − (ee/p0 − ee/(p0 + ps))·exp(−t/τ), with τ = ell·(1/p0 + 1/ps), satisfies for t > 0 the equation of the circuit with the parallel inductance, (1 + p0/ps)·dI/dt = (ee − p0·I)/ell. -/
theorem exponential_chip_current_solves_inductive_circuit_equation (ps ell t ee p0 : ℝ) (hps : 0 < ps) (hell : 0 < ell) (ht : 0 < t) (hee : 0 < ee)
    (hp0 : 0 < p0) :
    (1 + p0 / ps) * deriv (fun t ↦ ee / p0 - (ee / p0 - ee / (p0 + ps)) * exp ((-t) / (ell * (1 / p0 + 1 / ps)))) t = (ee - p0 * (ee / p0 - (ee / p0 - ee / (p0 + ps)) * exp ((-t) / (ell * (1 / p0 + 1 / ps))))) / ell := by
  have hder : HasDerivAt (fun t ↦ ee / p0 - (ee / p0 - ee / (p0 + ps)) * exp ((-t) / (ell * (1 / p0 + 1 / ps)))) _ t :=
    (((hasDerivAt_id' _).fun_neg.div_const (ell * (1 / p0 + 1 / ps))).exp.const_mul (ee / p0 - ee / (p0 + ps))).const_sub (ee / p0)
  rw [hder.deriv]
  field_simp
  ring

end ResidualChipCurrentBehindASuppressor
